import Mathlib

/-!
# Hydrogen escape and the speed limit of curved-film lift-off

An etchant dissolves a release layer of thickness hs under a film whose freed face is bent to radius Rs. Hydrogen made at the etch front diffuses (diffusivity Ds, solubility css) to the bath, quasi-steadily and without bubbles, along a slender gap filled with incompressible liquid.

xs is the distance behind the front, ws the gap height in parabolic approximation, els = √(2·Rs·hs), ys = xs/els, and Ls the undercut length. Xlab is a wafer-fixed coordinate, ts time and vs a constant front speed, with xs = Xlab + vs·ts. Js counts gas molecules made per unit time and front length. The layer holds Ns formula units per volume, each yielding qs gas molecules. zs is the distance from the freed face to the neutral surface, and es the allowed tensile strain. All variables are taken positive.
-/

open Real

namespace HydrogenEscapeAndTheSpeedLimit

/-- The parabolic gap height hs + xs²/(2·Rs) equals hs·(1 + xs²/els²), where els = √(2·Rs·hs). -/
theorem gap_height_in_scaled_form (xs hs Rs els ws : ℝ) (hxs : 0 < xs) (hhs : 0 < hs) (hRs : 0 < Rs)
    (eels : els = √(2 * Rs * hs)) (ews : ws = hs + xs ^ 2 / (2 * Rs)) :
    ws = hs * (1 + xs ^ 2 / els ^ 2) := by
  subst ews eels
  field_simp
  rw [Real.sq_sqrt (by positivity)]
  ring

/-- At the distance els behind the front, the parabolic gap is twice as high as the release layer is thick. -/
theorem gap_height_doubles_at_els (hs Rs els : ℝ) (hhs : 0 < hs) (hRs : 0 < Rs) (eels : els = √(2 * Rs * hs)) :
    hs + els ^ 2 / (2 * Rs) = 2 * hs := by
  subst eels
  field_simp
  rw [Real.sq_sqrt (by positivity)]
  ring

/-- For the gap height w = hs + (Xlab + vs·ts)²/(2·Rs), the liquid flow Q = −vs·w satisfies the volume balance ∂w/∂ts = −∂Q/∂Xlab at positive Xlab and ts. -/
theorem liquid_inflow_satisfies_volume_balance (Xlab ts vs hs Rs : ℝ) (hXlab : 0 < Xlab) (hts : 0 < ts) (hvs : 0 < vs) (hhs : 0 < hs)
    (hRs : 0 < Rs) :
    deriv (fun ts ↦ hs + (Xlab + vs * ts) ^ 2 / (2 * Rs)) ts = -deriv (fun Xlab ↦ (-vs) * (hs + (Xlab + vs * ts) ^ 2 / (2 * Rs))) Xlab := by
  have hder1 : HasDerivAt (fun ts ↦ hs + (Xlab + vs * ts) ^ 2 / (2 * Rs)) _ ts :=
    (((((hasDerivAt_id' _).const_mul vs).const_add Xlab).fun_pow 2).div_const (2 * Rs)).const_add hs
  have hder2 : HasDerivAt (fun Xlab ↦ (-vs) * (hs + (Xlab + vs * ts) ^ 2 / (2 * Rs))) _ Xlab :=
    (((((hasDerivAt_id' _).add_const (vs * ts)).fun_pow 2).div_const (2 * Rs)).const_add hs).const_mul (-vs)
  rw [hder1.deriv, hder2.deriv]
  ring

/-- For the excess concentration over the bath c = Js·els/(Ds·hs)·(arctan(Ls/els) − arctan(xs/els)), the diffusive flow −Ds·ws·dc/dxs through the parabolic gap equals Js at every positive xs. -/
theorem arctan_profile_carries_constant_diffusive_flow (xs hs Rs Ds Js Ls ws : ℝ) (hxs : 0 < xs) (hhs : 0 < hs) (hRs : 0 < Rs) (hDs : 0 < Ds)
    (hJs : 0 < Js) (hLs : 0 < Ls) (ews : ws = hs + xs ^ 2 / (2 * Rs)) :
    (-Ds) * ws * deriv (fun xs ↦ Js * √(2 * Rs * hs) / (Ds * hs) * (arctan (Ls / √(2 * Rs * hs)) - arctan (xs / √(2 * Rs * hs)))) xs = Js := by
  subst ews
  have hder : HasDerivAt (fun xs ↦ Js * √(2 * Rs * hs) / (Ds * hs) * (arctan (Ls / √(2 * Rs * hs)) - arctan (xs / √(2 * Rs * hs)))) _ xs :=
    (((hasDerivAt_id' _).div_const (√(2 * Rs * hs))).arctan.const_sub (arctan (Ls / √(2 * Rs * hs)))).const_mul (Js * √(2 * Rs * hs) / (Ds * hs))
  rw [hder.deriv]
  field_simp
  rw [Real.sq_sqrt (by positivity)]
  ring

/-- The integrand (ys + ys³/3)/(1 + ys²), which arises in computing the gas stored in the gap, equals ys/3 + (2/3)·ys/(1 + ys²). -/
theorem stored_gas_integrand_decomposition (ys : ℝ) (hys : 0 < ys) :
    (ys + ys ^ 3 / 3) / (1 + ys ^ 2) = ys / 3 + 2 / 3 * ys / (1 + ys ^ 2) := by
  field_simp
  ring

/-- At the radius Rs = zs·(1 + es)/es, the strain zs/(Rs − zs) of the freed face equals the allowed strain es. -/
theorem strain_at_tightest_radius_equals_allowed_strain (zs es : ℝ) (hzs : 0 < zs) (hes : 0 < es) (hne : zs * (1 + es) / es - zs ≠ 0) :
    zs / (zs * (1 + es) / es - zs) = es := by
  field_simp
  ring

/-- The expression Ds·css·√(2/(Rs·hs))/(π·qs·Ns) for the speed limit in a long gap with a gas-free bath, evaluated at Rs = zs·(1 + es)/es, equals Ds·css·√(2·es/((1 + es)·zs·hs))/(π·qs·Ns). -/
theorem speed_limit_at_tightest_radius (hs Ds qs Ns css zs es : ℝ) (hhs : 0 < hs) (hDs : 0 < Ds) (hqs : 0 < qs) (hNs : 0 < Ns)
    (hcss : 0 < css) (hzs : 0 < zs) (hes : 0 < es) :
    Ds * css * √(2 / (zs * (1 + es) / es * hs)) / (π * qs * Ns) = Ds * css * √(2 * es / ((1 + es) * zs * hs)) / (π * qs * Ns) := by
  field_simp

end HydrogenEscapeAndTheSpeedLimit
